import Mathlib

/-!
# Bismuth incorporation in growing GaSb: insertion, ejection and burial

On growing GaSb, Bi atoms from a surface adlayer of uniform coverage replace Sb in the exposed plane. They are then ejected back or buried; burial is random, at g layers per unit time. A site exposed for time t holds Bi with probability pt, starting from Sb. An Sb-occupied site gains Bi at rate a, the insertion rate per adlayer Bi atom times the coverage; a Bi-occupied site loses it at rate ko.

For the temperature dependence, tau is the Boltzmann constant times temperature, and ph is the Bi supply rate per empty adlayer position. Insertion per adlayer Bi atom, ejection and desorption follow Arrhenius laws with constant prefactors A1, A2, A3 and activation energies e1, e2, e3; K2 and K3 are the ejection and desorption rates at tau. The steady dilute Bi fraction x satisfies 1/x = u + g/ph, where u = (g + K2)/(A1 exp(−e1/tau)) · (1 + K3/ph).
-/

open Real

namespace BismuthIncorporationInGrowingGasbInsertion

/-- The explicit expression for the probability that an exposed site holds Bi satisfies the rate equation with gain by insertion on Sb-occupied sites and loss by ejection. -/
theorem site_bi_probability_satisfies_rate_equation (t a ko pt : ℝ) (ht : 0 < t) (ha : 0 < a) (hko : 0 < ko)
    (ept : pt = a / (a + ko) * (1 - exp ((-(a + ko)) * t))) :
    deriv (fun t ↦ a / (a + ko) * (1 - exp ((-(a + ko)) * t))) t = a * (1 - pt) - ko * pt := by
  subst ept
  have hder : HasDerivAt (fun t ↦ a / (a + ko) * (1 - exp ((-(a + ko)) * t))) _ t :=
    (((hasDerivAt_id' _).const_mul (-(a + ko))).exp.const_sub 1).const_mul (a / (a + ko))
  rw [hder.deriv]
  field_simp
  ring

/-- The ratio of the dilute Bi fraction a/(g + ko) to the fraction with site blocking, a/(g + ko + a), is one plus the dilute fraction. -/
theorem dilute_to_full_bi_fraction_ratio (a g ko : ℝ) (ha : 0 < a) (hg : 0 < g) (hko : 0 < ko) :
    a / (g + ko) / (a / (g + ko + a)) = 1 + a / (g + ko) := by
  field_simp

/-- The derivative of ln u with respect to tau is 1/tau² times an energy balance: e2 weighted by K2/(g + K2), plus e3 weighted by K3/(ph + K3), minus e1. -/
theorem log_deriv_u_wrt_thermal_energy (g ph tau e1 e2 e3 A1 A2 A3 K2 K3 : ℝ) (hg : 0 < g) (hph : 0 < ph) (htau : 0 < tau)
    (he1 : 0 < e1) (he2 : 0 < e2) (he3 : 0 < e3) (hA1 : 0 < A1) (hA2 : 0 < A2) (hA3 : 0 < A3)
    (eK2 : K2 = A2 * exp ((-e2) / tau)) (eK3 : K3 = A3 * exp ((-e3) / tau)) :
    deriv (fun tau ↦ log ((g + A2 * exp ((-e2) / tau)) / (A1 * exp ((-e1) / tau)) * (1 + A3 * exp ((-e3) / tau) / ph))) tau = (e2 * K2 / (g + K2) + e3 * K3 / (ph + K3) - e1) / tau ^ 2 := by
  subst eK3 eK2
  have hder : HasDerivAt (fun tau ↦ log ((g + A2 * exp ((-e2) / tau)) / (A1 * exp ((-e1) / tau)) * (1 + A3 * exp ((-e3) / tau) / ph))) _ tau :=
    ((((((hasDerivAt_const _ (-e2)).fun_div (hasDerivAt_id' _) (by positivity)).exp.const_mul A2).const_add g).fun_div (((hasDerivAt_const _ (-e1)).fun_div (hasDerivAt_id' _) (by positivity)).exp.const_mul A1) (by positivity)).fun_mul (((((hasDerivAt_const _ (-e3)).fun_div (hasDerivAt_id' _) (by positivity)).exp.const_mul A3).div_const ph).const_add 1)).log (by positivity)
  rw [hder.deriv]
  field_simp
  ring

end BismuthIncorporationInGrowingGasbInsertion
